import Mathlib

/-!
# Growth rate of GeSn films with etching by chlorine from SnCl₄

A GeSn film grows steadily while chlorine from SnCl₄ etches Ge. Premises: incorporated Sn is not lost, all chlorine comes from incorporated Sn (four Cl per Sn), and there is enough hydrogen to form the HCl. A fraction f of the Cl atoms leaves as GeCl₂, the rest as HCl, so each incorporated Sn atom costs 2f Ge atoms.

x is the Sn fraction of the film, by atoms. The growth ratio is the net deposition rate of Ge plus Sn divided by the gross Ge deposition rate, which includes Ge later etched away; both rates count atoms per area and time. The Ge balance gives it as 1 / (1 − (1 − 2f)x).

k is the number of Ge atoms removed per Ge atom retained, so 1 / (1 + k) is the retained fraction of the gross Ge. r is the Sn incorporation rate divided by the gross Ge deposition rate.
-/

open Real

namespace GrowthRateOfGesnFilmsWith

/-- The retained fraction of the gross Ge, 1 / (1 + k), equals 1 − k plus the exact remainder k² / (1 + k). -/
theorem retained_ge_fraction_eq_linear_add_remainder (k : ℝ) (hk : 0 < k) :
    1 / (1 + k) = 1 - k + k ^ 2 / (1 + k) := by
  field_simp
  ring

/-- The derivative of the growth ratio with respect to the Sn fraction x, at x = 0 and fixed f, is 1 − 2f. -/
theorem deriv_growth_ratio_at_sn_fraction_zero (f : ℝ) (hf : 0 < f) (hne : 1 - (1 - 2 * f) * 0 ≠ 0) :
    deriv (fun x ↦ 1 / (1 - (1 - 2 * f) * x)) 0 = 1 - 2 * f := by
  have hder : HasDerivAt (fun x ↦ 1 / (1 - (1 - 2 * f) * x)) _ 0 :=
    (hasDerivAt_const _ 1).fun_div (((hasDerivAt_id' _).const_mul (1 - 2 * f)).const_sub 1) (by positivity)
  rw [hder.deriv]
  ring

/-- At Sn fraction x = 1, the formula for the growth ratio gives 1 / (2f). -/
theorem growth_ratio_at_sn_fraction_one (f : ℝ) (hf : 0 < f) (hne : 1 - (1 - 2 * f) * 1 ≠ 0) :
    1 / (1 - (1 - 2 * f) * 1) = 1 / (2 * f) := by
  ring

/-- The derivative of the growth ratio with respect to the Sn fraction x, at x = 1 and fixed f, is (1 − 2f) / (4f²). -/
theorem deriv_growth_ratio_at_sn_fraction_one (f : ℝ) (hf : 0 < f) (hne : 1 - (1 - 2 * f) * 1 ≠ 0) :
    deriv (fun x ↦ 1 / (1 - (1 - 2 * f) * x)) 1 = (1 - 2 * f) / (4 * f ^ 2) := by
  have hder : HasDerivAt (fun x ↦ 1 / (1 - (1 - 2 * f) * x)) _ 1 :=
    (hasDerivAt_const _ 1).fun_div (((hasDerivAt_id' _).const_mul (1 - 2 * f)).const_sub 1) (by positivity)
  rw [hder.deriv]
  ring

/-- When the Sn fraction of the film is r / (1 + (1 − 2f)r), the growth ratio equals 1 + (1 − 2f)r. -/
theorem growth_ratio_in_terms_of_sn_incorporation (f r : ℝ) (hf : 0 < f) (hr : 0 < r)
    (hne : 1 - (1 - 2 * f) * (r / (1 + (1 - 2 * f) * r)) ≠ 0)
    (hne1 : 1 + (1 - 2 * f) * r ≠ 0) :
    1 / (1 - (1 - 2 * f) * (r / (1 + (1 - 2 * f) * r))) = 1 + (1 - 2 * f) * r := by
  field_simp
  ring

end GrowthRateOfGesnFilmsWith
